import Mathlib

/-!
# Bounce algorithm on a Heisenberg ring: renewal speed-up, crossover and damping per link

A Monte Carlo path of Pn links samples a ring of N spins 1/2 with H = J(N/4−K), J>0. Each link applies 1+xK, where x = τJ and τ is the imaginary-time step divided by ħ. K has largest eigenvalue k1 (the ground state); y = E/J is a mode's excitation energy E in units of J.

Moves shift the path forward or backward. The random rule redraws the direction every step; the bounce rule reverses it only after rejections. Steps are assumed to be rejected independently with fixed probability r, 0<r<1. The mean renewal times (steps needed to delete all initial links) are taken as given: T_rand = Pn(Pn+1)/(2(1−r)) and T_bounce = Pn+r·T_rand = Pn(1+z), with z = r(Pn+1)/(2(1−r)). The crossover between ballistic and diffusive renewal is z=1.
-/

open Real

namespace BounceAlgorithmOnAHeisenbergRing

/-- The speed-up T_rand/T_bounce of the bounce rule over the random rule, with T_bounce = Pn + r·T_rand, equals (Pn+1)/(2+r(Pn−1)), provided the denominators are nonzero. -/
theorem renewal_speedup_closed_form (Pn r : ℝ) (hPn : 0 < Pn) (hr : 0 < r) (hne : Pn + r * Pn * (Pn + 1) / (2 * (1 - r)) ≠ 0)
    (hne1 : 2 * (1 - r) ≠ 0) (hne2 : 2 + r * (Pn - 1) ≠ 0) :
    Pn * (Pn + 1) / (2 * (1 - r)) / (Pn + r * Pn * (Pn + 1) / (2 * (1 - r))) = (Pn + 1) / (2 + r * (Pn - 1)) := by
  grind

/-- The speed-up written in the scaling variable z, namely z/(r(1+z)), equals (Pn+1)/(2+r(Pn−1)), provided the denominators are nonzero. -/
theorem speedup_scaling_form_eq_closed_form (Pn r : ℝ) (hPn : 0 < Pn) (hr : 0 < r) (hne : r * (1 + r * (Pn + 1) / (2 * (1 - r))) ≠ 0)
    (hne1 : 2 * (1 - r) ≠ 0) (hne2 : 2 + r * (Pn - 1) ≠ 0) :
    r * (Pn + 1) / (2 * (1 - r)) / (r * (1 + r * (Pn + 1) / (2 * (1 - r)))) = (Pn + 1) / (2 + r * (Pn - 1)) := by
  grind

/-- At the rejection probability r = 2/(Pn+3), the scaling variable z takes its crossover value 1. -/
theorem scaling_variable_eq_one_at_crossover_rejection_probability (Pn : ℝ) (hPn : 0 < Pn) (hne : 2 * (1 - 2 / (Pn + 3)) ≠ 0) :
    2 / (Pn + 3) * (Pn + 1) / (2 * (1 - 2 / (Pn + 3))) = 1 := by
  grind

/-- The factor by which one link multiplies a mode of excitation energy E = yJ, relative to the ground state, is (1+x(k1−y))/(1+x·k1) = 1 − yx/(1+k1·x). This is 1 − τ*E with the effective step τ* = τ/(1+k1·x). -/
theorem excited_mode_factor_per_link (x y k1 : ℝ) (hx : 0 < x) (hy : 0 < y) (hk1 : 0 < k1) :
    (1 + x * (k1 - y)) / (1 + x * k1) = 1 - y * x / (1 + k1 * x) := by
  field_simp
  ring

end BounceAlgorithmOnAHeisenbergRing
